import Mathlib

/-!
# Shielding correction to the sputtering control in cyclic etching of SiO₂

An SiO₂ surface, fully covered by a modified layer at s = 0, is sputtered by ions at constant flux G and energy. Each patch is either covered or bare, and no layer re-forms. Ions remove only modified layer from covered patches and only bulk oxide from bare ones. Subtracting the sputtering of a bare-surface control therefore understates the synergy; the difference is the shielding correction.

s is the time in the removal step, Y the number of SiO₂ units removed per ion striking the modified layer, and Ns the number of SiO₂ units per area in the complete layer. x is the length of the removal step divided by τ = Ns/(Y·G). a is the depth lost in the modification step divided by the oxide thickness contained in the complete layer. rho is the yield of bare oxide divided by Y.
-/

open Real

namespace ShieldingCorrectionToTheSputteringControl

/-- If the covered fraction is exp(−Y·G·s/Ns), the SiO₂ content of the modified layer per unit area changes in time at the rate −Y·G times that fraction. -/
theorem modified_layer_loss_rate_of_exponential_coverage (s Y G Ns : ℝ) (hs : 0 < s) (hY : 0 < Y) (hG : 0 < G) (hNs : 0 < Ns) :
    deriv (fun s ↦ Ns * exp ((-Y) * G * s / Ns)) s = (-Y) * G * exp ((-Y) * G * s / Ns) := by
  have hder : HasDerivAt (fun s ↦ Ns * exp ((-Y) * G * s / Ns)) _ s :=
    (((hasDerivAt_id' _).const_mul ((-Y) * G)).div_const Ns).exp.const_mul Ns
  rw [hder.deriv]
  field_simp

/-- Replacing the removed fraction 1 − exp(−x) of the modified layer by 1 in the shielding correction, at the same etch per cycle, overestimates the correction by the relative amount 1/(exp(x) − 1). -/
theorem relative_overestimate_of_long_step_form (x : ℝ) (hx : 0 < x) (hne : 1 - exp (-x) ≠ 0) (hne1 : exp x - 1 ≠ 0) :
    1 / (1 - exp (-x)) - 1 = 1 / (exp x - 1) := by
  simp only [Real.exp_add, Real.exp_sub, Real.exp_neg]
  field_simp
  ring

/-- The depth subtracted in the usual evaluation (modification loss plus bare-surface control), divided by the oxide depth that has left with the modified layer, is (a + rho·x)/(1 − exp(−x)). Its derivative with respect to x is exp(−x)·(rho·(exp(x) − 1 − x) − a)/(1 − exp(−x))². -/
theorem deriv_subtracted_depth_over_modified_layer_depth (x a rho : ℝ) (hx : 0 < x) (ha : 0 < a) (hrho : 0 < rho) (hne : 1 - exp (-x) ≠ 0)
    (hne1 : (1 - exp (-x)) ^ 2 ≠ 0) :
    deriv (fun x ↦ (a + rho * x) / (1 - exp (-x))) x = exp (-x) * (rho * (exp x - 1 - x) - a) / (1 - exp (-x)) ^ 2 := by
  have hder : HasDerivAt (fun x ↦ (a + rho * x) / (1 - exp (-x))) _ x :=
    (((hasDerivAt_id' _).const_mul rho).const_add a).fun_div ((hasDerivAt_id' _).fun_neg.exp.const_sub 1) hne
  rw [hder.deriv]
  simp only [Real.exp_add, Real.exp_sub, Real.exp_neg]
  field_simp
  ring

end ShieldingCorrectionToTheSputteringControl
